import Mathlib

/-!
# Algebra of the χ⁽²⁾ interaction energy with D as the canonical field

A lossless, nonmagnetic medium with one polarisation obeys D = ε₀(n²E + χE²). With D and B canonical, the electric energy density u = ∫E dD is expressed through E_lin = D/(ε₀n²). Here e0 is the vacuum permittivity ε₀, nn the refractive index n, ch the second-order susceptibility χ, Dd the displacement D, and Elin is E_lin. With x = χE_lin/n² and y = E/E_lin, the constitutive relation reads y + xy² = 1. The expansion u = ε₀n²E_lin²(1/2 − x/3 + x²/2 − …) for small x is taken as given.

For a sole nonlinear term ε₀χ⁽ᵐ⁾Eᵐ in D, mo is the order m. The coefficient of ε₀χ⁽ᵐ⁾E_linᵐ⁺¹ in u is taken as m/(m + 1) − 1; naively setting E = E_lin in u gives m/(m + 1) instead.
-/

open Real

namespace AlgebraOfTheInteractionEnergyWith

/-- For x > 0, the field ratio y = 2/(1 + √(1 + 4x)) satisfies the constitutive relation y + xy² = 1. -/
theorem field_ratio_solves_constitutive_relation (x y : ℝ) (hx : 0 < x) (ey : y = 2 / (1 + √(1 + 4 * x))) :
    y + x * y ^ 2 = 1 := by
  subst ey
  grind

/-- For positive n, χ, ε₀ and D, the cubic energy density η₂D³/3 with η₂ = −χ/(ε₀²n⁶) equals −ε₀χE_lin³/3. -/
theorem cubic_energy_density_in_displacement_and_linear_field (nn ch e0 Dd Elin : ℝ) (hnn : 0 < nn) (hch : 0 < ch) (he0 : 0 < e0) (hDd : 0 < Dd)
    (eElin : Elin = Dd / (e0 * nn ^ 2)) :
    (-ch) / (e0 ^ 2 * nn ^ 6) * Dd ^ 3 / 3 = (-e0) * ch * Elin ^ 3 / 3 := by
  subst eElin
  field_simp

/-- For x > 0, the ratio of the energy density's term quartic in E_lin (x²/2 in the expansion) to its cubic term (−x/3) is −3x/2. -/
theorem quartic_to_cubic_energy_term_ratio (x : ℝ) (hx : 0 < x) (hne : (-x) / 3 ≠ 0) :
    x ^ 2 / 2 / ((-x) / 3) = (-3) * x / 2 := by
  field_simp

/-- For a nonlinearity of order m > 0, the naive coefficient m/(m + 1) divided by the correct coefficient m/(m + 1) − 1 equals −m. -/
theorem naive_to_correct_coefficient_ratio_eq_neg_order (mo : ℝ) (hmo : 0 < mo) (hne : mo / (mo + 1) - 1 ≠ 0) :
    mo / (mo + 1) / (mo / (mo + 1) - 1) = -mo := by
  field_simp
  ring

end AlgebraOfTheInteractionEnergyWith
